import Mathlib

/-!
# Two derivatives for defect recovery peaks under linear heating

Defects of concentration n recover at the rate K₀·nᵐ·exp(−a/t) while a sample is heated at a constant rate b. Here t is the absolute temperature, m the reaction order, K₀ a constant prefactor, and a = E/k_B the activation energy divided by Boltzmann's constant. Each defect releases the same energy, giving a power P and a total heat Q. The function J(t) = (t²/a)·exp(−a/t) enters the condition for the temperature t_p at which P peaks.

The variable z = (t − t_p)/w_p is the distance from the peak in units of w_p = t_p²/a. At leading order (t_p/a small, heating started well below the peak), the surviving fraction of defects for m = 1 is exp(−exp z), which is taken as given here. Minus its derivative with respect to z is the scaled power P·w_p/(Q·b).
-/

open Real

namespace TwoDerivativesForDefectRecoveryPeaks

/-- For positive temperature t and positive a = E/k_B, the derivative of J(t) = (t²/a)·exp(−a/t) with respect to t is the Boltzmann factor exp(−a/t) times 1 + 2t/a. -/
theorem deriv_peak_condition_function (t a : ℝ) (ht : 0 < t) (ha : 0 < a) :
    deriv (fun t ↦ t ^ 2 / a * exp ((-a) / t)) t = exp ((-a) / t) * (1 + 2 * t / a) := by
  have hder : HasDerivAt (fun t ↦ t ^ 2 / a * exp ((-a) / t)) _ t :=
    (((hasDerivAt_id' _).fun_pow 2).div_const a).fun_mul ((hasDerivAt_const _ (-a)).fun_div (hasDerivAt_id' _) (by positivity)).exp
  rw [hder.deriv]
  field_simp
  ring

/-- Minus the derivative with respect to z of exp(−exp z), the leading-order surviving fraction in first-order recovery, equals the line shape exp(z)·exp(−exp z). -/
theorem neg_deriv_first_order_surviving_fraction (z : ℝ) :
    -deriv (fun z ↦ exp (-exp z)) z = exp z * exp (-exp z) := by
  have hder : HasDerivAt (fun z ↦ exp (-exp z)) _ z :=
    (hasDerivAt_id' _).exp.fun_neg.exp
  rw [hder.deriv]
  ring

end TwoDerivativesForDefectRecoveryPeaks
